import Mathlib

/-!
# Two-site jumps, the Lorentzian spectral density and spin relaxation

A spin-1/2 particle makes Markov jumps between sites A and B, leaving them at rates ka and kb; t is time. The stationary occupations are pA = kb/(ka+kb) and pB = ka/(ka+kb). The local field, expressed as an angular frequency, is ba at A and bb at B. Its fluctuation has variance G0 and autocorrelation G0·exp(−|t|/tau), with correlation time tau = 1/(ka+kb). The spectral density (two-sided Fourier transform, no prefactor) is the Lorentzian J(w) = 2·G0·tau/(1+w²·tau²) at angular frequency w > 0.

For spin relaxation, the fluctuating field is classical and perpendicular to the static field, and w is the Larmor frequency. For equivalent sites the fluctuation is ±D, with D half the field difference between the sites, and the decay rates r of the longitudinal magnetisation obey r = D²·(1/tau−r)/((1/tau−r)²+w²).
-/

open Real

namespace TwoSiteJumpsTheLorentzianSpectral

/-- For t > 0, the probability P(t) = pA + (1−pA)·exp(−(ka+kb)·t) of being at A after starting there satisfies the master equation dP/dt = −ka·P + kb·(1−P). -/
theorem site_occupation_solves_master_equation (t ka kb : ℝ) (ht : 0 < t) (hka : 0 < ka) (hkb : 0 < kb) :
    deriv (fun t ↦ kb / (ka + kb) + (1 - kb / (ka + kb)) * exp ((-(ka + kb)) * t)) t = (-ka) * (kb / (ka + kb) + (1 - kb / (ka + kb)) * exp ((-(ka + kb)) * t)) + kb * (1 - kb / (ka + kb) - (1 - kb / (ka + kb)) * exp ((-(ka + kb)) * t)) := by
  have hder : HasDerivAt (fun t ↦ kb / (ka + kb) + (1 - kb / (ka + kb)) * exp ((-(ka + kb)) * t)) _ t :=
    (((hasDerivAt_id' _).const_mul (-(ka + kb))).exp.const_mul (1 - kb / (ka + kb))).const_add (kb / (ka + kb))
  rw [hder.deriv]
  field_simp
  ring

/-- With the stationary occupations as weights, the mean square of the local field minus its squared mean equals pA·pB·(ba−bb)². -/
theorem two_site_field_variance (ka kb ba bb : ℝ) (hka : 0 < ka) (hkb : 0 < kb) :
    (kb * ba ^ 2 + ka * bb ^ 2) / (ka + kb) - ((kb * ba + ka * bb) / (ka + kb)) ^ 2 = ka * kb / (ka + kb) ^ 2 * (ba - bb) ^ 2 := by
  field_simp
  ring

/-- At the correlation time tau = 1/w, the Lorentzian spectral density J(w) equals G0/w. -/
theorem lorentzian_value_at_tau_eq_inverse_frequency (w G0 : ℝ) (hw : 0 < w) (hG0 : 0 < G0) :
    2 * G0 * (1 / w) / (1 + w ^ 2 * (1 / w) ^ 2) = G0 / w := by
  field_simp
  ring

/-- The slow-motion form 2·G0/(w²·tau) exceeds the Lorentzian J(w) by the factor 1 + 1/(w·tau)². -/
theorem slow_motion_form_to_lorentzian_ratio (tau w G0 : ℝ) (htau : 0 < tau) (hw : 0 < w) (hG0 : 0 < G0) :
    2 * G0 / (w ^ 2 * tau) / (2 * G0 * tau / (1 + w ^ 2 * tau ^ 2)) = 1 + 1 / (w * tau) ^ 2 := by
  field_simp
  ring

/-- Four times the variance, divided by 1/tau² + w² (the squared modulus of 1/tau + i·w), equals 2·tau·J(w). -/
theorem four_variance_div_modulus_sq_eq_two_tau_lorentzian (tau w G0 : ℝ) (htau : 0 < tau) (hw : 0 < w) (hG0 : 0 < G0) :
    4 * G0 / (1 / tau ^ 2 + w ^ 2) = 2 * tau * (2 * G0 * tau / (1 + w ^ 2 * tau ^ 2)) := by
  field_simp
  ring

/-- The difference between 1/4 and the product pA·pB of the stationary occupations equals (ka−kb)²/(4·(ka+kb)²). -/
theorem quarter_minus_occupation_product (ka kb : ℝ) (hka : 0 < ka) (hkb : 0 < kb) :
    1 / 4 - ka * kb / (ka + kb) ^ 2 = (ka - kb) ^ 2 / (4 * (ka + kb) ^ 2) := by
  field_simp
  ring

/-- For equivalent sites, the right side of the decay-rate equation, evaluated at r = 0, equals D²·tau/(1+w²·tau²), which is J(w)/2 with G0 = D². -/
theorem decay_rate_equation_rhs_at_zero_rate (tau w D : ℝ) (htau : 0 < tau) (hw : 0 < w) (hD : 0 < D)
    (hne : (1 / tau - 0) ^ 2 + w ^ 2 ≠ 0) :
    D ^ 2 * (1 / tau - 0) / ((1 / tau - 0) ^ 2 + w ^ 2) = D ^ 2 * tau / (1 + w ^ 2 * tau ^ 2) := by
  field_simp
  ring

end TwoSiteJumpsTheLorentzianSpectral
